import Mathlib

/-!
# Elastic constants of a diamond crystal in the Keating model with a cross term

A diamond crystal with cubic lattice constant a is strained slightly. With d = a/4 and rᵢ the bond vectors at an atom, let pᵢ = rᵢ² − 3d² and qᵢⱼ = rᵢ·rⱼ + d². The energy is taken as [al Σ pᵢ² + be Σ qᵢⱼ² + sg Σ (pᵢ + pⱼ)qᵢⱼ]/(8d²), the first sum running over bonds and the others over angles. The Keating model is the case sg = 0, where sg appears as 0 in the formulas.

The elastic constants are C₁₁ = (al + 3be − 2sg)/a, C₁₂ = (al − be − 2sg)/a and C₄₄ = 4(al·be − sg²)/(a(al + be + 2sg)). Under engineering shears γₖ the sublattices shift relative to each other by −dζγₖ, with the internal strain parameter ζ = (al − be)/(al + be + 2sg).
-/

open Real

namespace ElasticConstantsOfADiamondCrystal

/-- Without the cross term, the ratio 2C₄₄(C₁₁ + C₁₂)/((C₁₁ − C₁₂)(C₁₁ + 3C₁₂)), written in the force constants, equals 1. -/
theorem keating_ratio_eq_one_without_cross_term (al be : ℝ) (hal : 0 < al) (hbe : 0 < be)
    (hne : be * (al - 2 * 0) * (al + be + 2 * 0) ≠ 0) :
    (al * be - 0 ^ 2) * (al + be - 2 * 0) / (be * (al - 2 * 0) * (al + be + 2 * 0)) = 1 := by
  grind

/-- Without the cross term, the difference between the internal strain parameter ζ and 2C₁₂/(C₁₁ + C₁₂) is zero. -/
theorem internal_strain_eq_elastic_ratio_without_cross_term (al be a : ℝ) (hal : 0 < al) (hbe : 0 < be) (ha : 0 < a) (hne : al + be + 2 * 0 ≠ 0)
    (hne1 : (al + 3 * be - 2 * 0) / a + (al - be - 2 * 0) / a ≠ 0) :
    (al - be) / (al + be + 2 * 0) - 2 * ((al - be - 2 * 0) / a) / ((al + 3 * be - 2 * 0) / a + (al - be - 2 * 0) / a) = 0 := by
  grind

end ElasticConstantsOfADiamondCrystal
